import Mathlib

/-!
# Virial defect and dilation of the orbitals in self-consistent-field atoms

A nonrelativistic atom has kinetic energy t>0 and potential energy −v<0, in Hartree units. Dilating every radial function, P(r) → √s·P(sr) with s>0, gives the energy E(s) = s²t−sv; this scaling is taken as given. The virial defect is δ = v/t−2, written w where it is a variable of its own (then assumed positive). Define s* = 1+δ/2 = v/(2t), E* = E(s*) and x = −δ/(2+δ).

The last four theorems concern two electrons in one 1s orbital with exponent z around a nucleus of charge Z, as in H⁻. Taken as given are the kinetic energy z², the nuclear attraction energy −2Zz, the electron repulsion 5z/8 and the orbital energy ε(z) = z(z−2Z+5/4)/2, the expectation value of the Fock operator. Write z₀ = Z−5/16.
-/

open Real

namespace VirialDefectAndDilationOfThe

/-- The derivative of the energy E(s) with respect to the dilation factor s at s = 1 is −tδ. -/
theorem dilation_slope_eq_neg_kinetic_mul_defect (t v : ℝ) (ht : 0 < t) (hv : 0 < v) :
    deriv (fun s ↦ s ^ 2 * t - s * v) 1 = (-t) * (v / t - 2) := by
  have hder : HasDerivAt (fun s ↦ s ^ 2 * t - s * v) _ 1 :=
    (((hasDerivAt_id' _).fun_pow 2).mul_const t).fun_sub ((hasDerivAt_id' _).mul_const v)
  rw [hder.deriv]
  field_simp
  ring

/-- The energy along a dilation can be written as E(s) = t(s − s*)² − t·s*², with s* = 1 + δ/2. -/
theorem dilated_energy_completed_square (s t v : ℝ) (hs : 0 < s) (ht : 0 < t) (hv : 0 < v) :
    s ^ 2 * t - s * v = t * (s - 1 - (v / t - 2) / 2) ^ 2 - t * (1 + (v / t - 2) / 2) ^ 2 := by
  field_simp
  ring

/-- Dilation by s* lowers the energy by exactly tδ²/4. -/
theorem energy_gain_of_optimal_dilation (t v : ℝ) (ht : 0 < t) (hv : 0 < v) :
    t - v - ((1 + (v / t - 2) / 2) ^ 2 * t - (1 + (v / t - 2) / 2) * v) = t * (v / t - 2) ^ 2 / 4 := by
  field_simp
  ring

/-- The energy after dilation by s* is E* = −v²/(4t). -/
theorem energy_after_optimal_dilation (t v : ℝ) (ht : 0 < t) (hv : 0 < v) :
    (1 + (v / t - 2) / 2) ^ 2 * t - (1 + (v / t - 2) / 2) * v = (-v ^ 2) / (4 * t) := by
  field_simp
  ring

/-- The undilated energy t − v equals E*(1 − x²), where E* is the energy at the dilation factor v/(2t). -/
theorem energy_eq_optimal_energy_mul_one_sub_x_sq (t v : ℝ) (ht : 0 < t) (hv : 0 < v) (hne : 2 + (v / t - 2) ≠ 0) :
    t - v = ((v / (2 * t)) ^ 2 * t - v / (2 * t) * v) * (1 - ((v / t - 2) / (2 + (v / t - 2))) ^ 2) := by
  grind

/-- For a positive virial defect w, the reciprocal of the dilation factor s* = 1 + w/2 is 1 + x, with x = −w/(2 + w). -/
theorem inverse_optimal_dilation_eq_one_add_x (w : ℝ) (hw : 0 < w) :
    1 / (1 + w / 2) = 1 - w / (2 + w) := by
  field_simp
  ring

/-- For a positive virial defect w, the lowest-order estimate w²/4 of the relative energy error, divided by its full value x², equals s*². -/
theorem leading_over_full_energy_error_eq_dilation_sq (w : ℝ) (hw : 0 < w) :
    w ^ 2 / 4 / (w / (2 + w)) ^ 2 = (1 + w / 2) ^ 2 := by
  field_simp
  ring

/-- The energy of the 1s² configuration with exponent z equals (z − z₀)² − z₀². -/
theorem single_exponent_energy_completed_square (z Z : ℝ) (hz : 0 < z) (hZ : 0 < Z) :
    z ^ 2 - 2 * Z * z + 5 * z / 8 = (z - (Z - 5 / 16)) ^ 2 - (Z - 5 / 16) ^ 2 := by
  ring

/-- The virial defect of the 1s² configuration with exponent z is 2(z₀ − z)/z. -/
theorem single_exponent_virial_defect (z Z : ℝ) (hz : 0 < z) (hZ : 0 < Z) :
    (2 * Z * z - 5 * z / 8) / z ^ 2 - 2 = 2 * (Z - 5 / 16 - z) / z := by
  field_simp
  ring

/-- With kinetic energy t = z² and defect δ = 2(z₀ − z)/z, the energy gain tδ²/4 equals (z − z₀)². -/
theorem single_exponent_energy_gain (z Z : ℝ) (hz : 0 < z) (hZ : 0 < Z) :
    z ^ 2 * (2 * (Z - 5 / 16 - z) / z) ^ 2 / 4 = (z - (Z - 5 / 16)) ^ 2 := by
  field_simp
  ring

/-- The orbital energy at exponent z differs from that at z₀ by a linear and a quadratic term: ε(z) − ε(z₀) = (5/16)(z − z₀) + (z − z₀)²/2. -/
theorem single_exponent_orbital_energy_shift (z Z : ℝ) (hz : 0 < z) (hZ : 0 < Z) :
    z * (z - 2 * Z + 5 / 4) / 2 - (Z - 5 / 16) * (Z - 5 / 16 - 2 * Z + 5 / 4) / 2 = 5 / 16 * (z - Z + 5 / 16) + (z - Z + 5 / 16) ^ 2 / 2 := by
  ring

end VirialDefectAndDilationOfThe
